import Mathlib

/-!
# Hydrogen fluoride breakthrough in an alumina bed

Nitrogen with a trace of HF flows through a bed of alumina pellets, initially free of HF. The model assumes plug flow without axial dispersion, uniform temperature, pressure and velocity, no resistance inside the pellets, and irreversible uptake up to a fixed loading. HF stored in the gas between the pellets is neglected.

C is the HF concentration in the feed (mass per gas volume), q the saturation loading (HF mass per bed volume), u the superficial velocity, and k the film coefficient times the pellet area per bed volume. L is the bed length, z the distance from the inlet, and t the time since the feed started. The inlet saturates at t = q/(k C). From then until the whole bed is full, front is the length of the saturated zone, and ctail is the HF concentration in the gas at z, ahead of the front.
-/

open Real

namespace HydrogenFluorideBreakthroughInAnAlumina

/-- The exponential concentration profile ahead of the saturated front satisfies the HF balance u ∂c/∂z = −k c. -/
theorem tail_profile_satisfies_uptake_balance (k u q C z t front ctail : ℝ) (hk : 0 < k) (hu : 0 < u) (hq : 0 < q) (hC : 0 < C)
    (hz : 0 < z) (ht : 0 < t) (efront : front = u * C / q * (t - q / (k * C)))
    (ectail : ctail = C * exp ((-k) * (z - front) / u)) :
    u * deriv (fun z ↦ C * exp ((-k) * (z - u * C / q * (t - q / (k * C))) / u)) z = (-k) * ctail := by
  subst ectail efront
  have hder : HasDerivAt (fun z ↦ C * exp ((-k) * (z - u * C / q * (t - q / (k * C))) / u)) _ z :=
    ((((hasDerivAt_id' _).sub_const (u * C / q * (t - q / (k * C)))).const_mul (-k)).div_const u).exp.const_mul C
  rw [hder.deriv]
  field_simp

/-- At the outlet, the tail profile gives a ratio of HF concentration to feed concentration of exp[N(t/t_s − 1) − 1]. Here N = k L/u, and t_s = q L/(u C) is the time in which the feed brings in as much HF as the bed can hold. -/
theorem outlet_concentration_ratio_eq_exp (k u L q C t : ℝ) (hk : 0 < k) (hu : 0 < u) (hL : 0 < L) (hq : 0 < q) (hC : 0 < C)
    (ht : 0 < t) :
    C * exp ((-k) * (L - u * C / q * (t - q / (k * C))) / u) / C = exp (k * L / u * (t * u * C / (q * L) - 1) - 1) := by
  field_simp
  ring

end HydrogenFluorideBreakthroughInAnAlumina
